import Mathlib

/-!
# Resonant tunnelling between Laughlin edges: action coefficient and line tails

Two Laughlin edges, or one spinless channel in series with a resistor, form a resistance R = 2π/(gg·qq²), with ħ = k_B = 1. Here qq is the elementary charge and gg the dimensionless conductance (for edges, the filling). The transferred charge Q = qq·φ/(2π) defines a phase φ and is assumed to have the Caldeira–Leggett action ½·R·Tt·Σₙ|ωₙ||Qₙ|², with temperature Tt and Matsubara frequencies ωₙ. A resonant level at the constriction is modelled by the potential dd·cos φ, where dd is the detuning from resonance. Dc is the cutoff energy up to which the resistance is ohmic.

At gg = 1/2 the problem maps onto free fermions with resonance width Γ = π·dd²/Dc. The linear conductance, relative to its value without backscattering, is then the thermal average of E²/(E² + Γ²) over fermion energies E. In the tails, Γ ≫ Tt, this is approximately π²·Tt²/(3Γ²).
-/

open Real

namespace ResonantTunnellingBetweenLaughlinEdgesAction

/-- For positive gg and qq, half the resistance 2π/(gg·qq²) times the square of the charge per unit phase, qq/(2π), equals 1/(4π·gg). This is the coefficient of Tt·Σₙ|ωₙ||φₙ|² in the action. -/
theorem phase_action_coefficient (gg qq : ℝ) (hgg : 0 < gg) (hqq : 0 < qq) :
    2 * π / (gg * qq ^ 2) * (qq / (2 * π)) ^ 2 / 2 = 1 / (4 * π * gg) := by
  field_simp
  ring

/-- For positive detuning, temperature and cutoff, the tail expression π²·Tt²/(3Γ²) for the relative conductance, with Γ = π·dd²/Dc, equals Dc²·Tt²/(3·dd⁴). -/
theorem conductance_tail_in_terms_of_detuning (dd Tt Dc : ℝ) (hdd : 0 < dd) (hTt : 0 < Tt) (hDc : 0 < Dc) :
    π ^ 2 * Tt ^ 2 / (3 * (π * dd ^ 2 / Dc) ^ 2) = Dc ^ 2 * Tt ^ 2 / (3 * dd ^ 4) := by
  field_simp

end ResonantTunnellingBetweenLaughlinEdgesAction
